import Mathlib

/-!
# Release Radii of Heat beside a Hemispherical Contact

Charge carriers enter a half-space electrode through a hemispherical contact of radius a and move radially outward. Per unit length of path they lose the fraction 1/d of the excess power they still carry, and this power becomes heat. The heat obeys Fourier's law with constant conductivity. None crosses the contact surface or the flat face, and far away the temperature is fixed. The steady temperature rise at the contact is then proportional to the mean of 1/r over the released heat.

Here r is the distance from the centre of the contact at which heat is released, and m = a + d is the mean release radius. The symbol u = (r − a)/a is the distance of the release point from the contact surface, divided by the contact radius, so that 1/(1 + u) = a/r.
-/

open Real

namespace ReleaseRadiiOfHeatBesideA

/-- The inverse release radius 1/r minus its tangent line at the mean release radius m equals (r − m)²/(r m²). -/
theorem inverse_release_radius_sub_tangent_at_mean (r m : ℝ) (hr : 0 < r) (hm : 0 < m) :
    1 / r - (1 / m - (r - m) / m ^ 2) = (r - m) ^ 2 / (r * m ^ 2) := by
  field_simp
  ring

/-- The quadratic approximation 1 − u + u² minus the exact ratio 1/(1 + u) of contact radius to release radius equals u³/(1 + u). -/
theorem quadratic_approximation_sub_radius_ratio (u : ℝ) (hu : 0 < u) :
    1 - u + u ^ 2 - 1 / (1 + u) = u ^ 3 / (1 + u) := by
  field_simp
  ring

end ReleaseRadiiOfHeatBesideA
